import Mathlib

/-!
# Separatrix and undecided window of an asymmetric latch

Two cross-coupled inverters drive nodes 1 and 2, with capacitances ca, cb and transconductances ga, gb respectively. Without noise or output conductance, small voltage deviations v₁, v₂ from the metastable point obey ca·dv₁/dt = −ga·v₂ and cb·dv₂/dt = −gb·v₁. The time constant is taus = √(ca·cb/(ga·gb)). The separatrix, dividing starting points by final logic state, is v₁ = ks·v₂ with ks = √(ga·cb/(gb·ca)).

From starting deviations v₁ = p, v₂ = q, the output v₂ at time ts is taken as yb = q·cosh(ts/taus) − (p/ks)·sinh(ts/taus). The latch is undecided while |v₂| < vt. In the offset theorem, q instead means the common-mode deviation (v₁ + v₂)/2. In the saturation theorem, q is inverter 1's input deviation, ia its saturation current, and fa = ia·tanh(ga·q/ia) the current it draws from node 1. All parameters, including p, q and ts, are positive.
-/

open Real

namespace SeparatrixAndUndecidedWindowOfAn

/-- The cosh–sinh form of the output deviation equals a decaying mode (p + ks·q)·exp(−ts/taus) minus a growing mode (p − ks·q)·exp(ts/taus), all divided by 2·ks. -/
theorem output_as_decaying_and_growing_modes (ca cb ga gb ts p q ks taus yb : ℝ) (hca : 0 < ca) (hcb : 0 < cb) (hga : 0 < ga)
    (hgb : 0 < gb) (hts : 0 < ts) (hp : 0 < p) (hq : 0 < q)
    (eks : ks = √(ga * cb / (gb * ca))) (etaus : taus = √(ca * cb / (ga * gb)))
    (eyb : yb = q * cosh (ts / taus) - p / ks * sinh (ts / taus)) :
    yb = ((p + ks * q) * exp ((-ts) / taus) - (p - ks * q) * exp (ts / taus)) / (2 * ks) := by
  subst eyb etaus eks
  simp only [Real.sinh_eq, Real.cosh_eq, Real.tanh_eq_sinh_div_cosh]
  field_simp
  ring

/-- A point with common-mode deviation q and difference v₁ − v₂ = 2q·(ks − 1)/(ks + 1) satisfies the separatrix equation v₁ = ks·v₂. -/
theorem common_mode_offset_lies_on_separatrix (ca cb ga gb q ks : ℝ) (hca : 0 < ca) (hcb : 0 < cb) (hga : 0 < ga) (hgb : 0 < gb)
    (hq : 0 < q) (eks : ks = √(ga * cb / (gb * ca))) :
    q * (1 + (ks - 1) / (ks + 1)) = ks * q * (1 - (ks - 1) / (ks + 1)) := by
  subst eks
  field_simp
  ring

/-- The width of the undecided window of starting values p, expressed as −2·vt divided by the derivative of the output at time ts with respect to p (assumed nonzero), equals 2·ks·vt/sinh(ts/taus). -/
theorem undecided_window_width_from_output_slope (ca cb ga gb ts p q vt ks taus : ℝ) (hca : 0 < ca) (hcb : 0 < cb) (hga : 0 < ga)
    (hgb : 0 < gb) (hts : 0 < ts) (hp : 0 < p) (hq : 0 < q) (hvt : 0 < vt)
    (hne : deriv (fun p ↦ q * cosh (ts / √(ca * cb / (ga * gb))) - p / √(ga * cb / (gb * ca)) * sinh (ts / √(ca * cb / (ga * gb)))) p ≠ 0)
    (eks : ks = √(ga * cb / (gb * ca))) (etaus : taus = √(ca * cb / (ga * gb))) :
    (-2) * vt / deriv (fun p ↦ q * cosh (ts / √(ca * cb / (ga * gb))) - p / √(ga * cb / (gb * ca)) * sinh (ts / √(ca * cb / (ga * gb)))) p = 2 * ks * vt / sinh (ts / taus) := by
  subst etaus eks
  have hder : HasDerivAt (fun p ↦ q * cosh (ts / √(ca * cb / (ga * gb))) - p / √(ga * cb / (gb * ca)) * sinh (ts / √(ca * cb / (ga * gb)))) _ p :=
    (((hasDerivAt_id' _).div_const (√(ga * cb / (gb * ca)))).mul_const (sinh (ts / √(ca * cb / (ga * gb))))).const_sub (q * cosh (ts / √(ca * cb / (ga * gb))))
  rw [hder.deriv]
  field_simp

/-- The derivative of (ia²/ga)·ln cosh(ga·q/ia) with respect to the input deviation q is the saturating inverter current fa = ia·tanh(ga·q/ia). -/
theorem log_cosh_is_antiderivative_of_saturating_current (ga ia q fa : ℝ) (hga : 0 < ga) (hia : 0 < ia) (hq : 0 < q)
    (efa : fa = ia * tanh (ga * q / ia)) :
    deriv (fun q ↦ ia ^ 2 / ga * log (cosh (ga * q / ia))) q = fa := by
  subst efa
  have hder : HasDerivAt (fun q ↦ ia ^ 2 / ga * log (cosh (ga * q / ia))) _ q :=
    ((((hasDerivAt_id' _).const_mul ga).div_const ia).cosh.log (by positivity)).const_mul (ia ^ 2 / ga)
  rw [hder.deriv]
  rw [Real.tanh_eq_sinh_div_cosh]
  field_simp

end SeparatrixAndUndecidedWindowOfAn
